import Mathlib

/-!
# Waveguide loss from Fabry–Perot fringes: sensitivity, background light and fringe period

A single-mode waveguide of length L and group index n_g reflects only at its two facets, each with power reflectivity R. Scanning monochromatic light at constant coupling moves the transmission between T_max and T_min. Their ratio K gives the power attenuation coefficient α = (1/L) ln[R(√K + 1)/(√K − 1)]. With n_g and the reflection phases constant, one fringe changes the inverse vacuum wavelength by 1/(2n_gL).

In the theorems, u is the fringe ratio K, physically greater than 1. The symbol a is T_min and b is the difference T_max − T_min, so a + b is T_max; d is a constant incoherent background added to the transmission. The symbol v is the vacuum wavelength at the start of a fringe, and g = 2n_gL is the round-trip length multiplied by the group index.
-/

open Real

namespace WaveguideLossFromFabryPerotFringes

/-- The term ln[(√u + 1)/(√u − 1)] of αL has the derivative −1/(√u (u − 1)) with respect to the fringe ratio u. -/
theorem deriv_loss_term_wrt_fringe_ratio (u : ℝ) (hu : 0 < u) (hne : √u - 1 ≠ 0) (hne1 : √u * (u - 1) ≠ 0) :
    deriv (fun u ↦ log ((√u + 1) / (√u - 1))) u = (-1) / (√u * (u - 1)) := by
  have hder : HasDerivAt (fun u ↦ log ((√u + 1) / (√u - 1))) _ u :=
    ((((hasDerivAt_id' _).sqrt (by positivity)).add_const 1).fun_div (((hasDerivAt_id' _).sqrt (by positivity)).sub_const 1) hne).log (by positivity)
  rw [hder.deriv]
  grind

/-- Adding a positive background d to both the maximum transmission a + b and the minimum transmission a changes their ratio by the negative amount −d·b/(a(a + d)). -/
theorem fringe_ratio_change_from_constant_background (a b d : ℝ) (ha : 0 < a) (hb : 0 < b) (hd : 0 < d) :
    (a + b + d) / (a + d) - (a + b) / a = (-d) * b / (a * (a + d)) := by
  field_simp
  ring

/-- Changing the vacuum wavelength from v to v + v²/(g − v), with g ≠ v, lowers its inverse by 1/g = 1/(2n_gL), the amount that corresponds to one fringe. -/
theorem wavelength_step_lowers_inverse_wavelength_by_one_fringe (g v : ℝ) (hg : 0 < g) (hv : 0 < v) (hne : v + v ^ 2 / (g - v) ≠ 0) (hne1 : g - v ≠ 0) :
    1 / v - 1 / (v + v ^ 2 / (g - v)) = 1 / g := by
  grind

end WaveguideLossFromFabryPerotFringes
